import Mathlib

/-!
# Average T-matrix self-energy of dilute Ni in the Cu d band

A Cu crystal with one d orbital per site contains a fraction x of Ni atoms, placed independently. The Ni level minus the Cu level is d > 0. The reference medium has the same level on every site: the average level (virtual crystal) or the Cu level (pure host). Fs is the diagonal element of its Green function, taken here as real and positive. Relative to the virtual crystal, tA and tB are the single-site T-matrices of Cu and Ni, and tav is their average; tho is the T-matrix of Ni in the host. The average T-matrix approximation gives the self-energy, measured from the reference level, as ⟨t⟩/(1 + ⟨t⟩·Fs), with ⟨t⟩ the average T-matrix. Gam is minus the imaginary part of the self-energy at the virtual-crystal band centre, for a semi-elliptic band of half-width w; its formula is a premise.
-/

open Real

namespace AverageTMatrixSelfEnergyOf

/-- With the virtual crystal as reference, the average of the Cu and Ni T-matrices is x(1 − x)d²·Fs / ((1 + x·d·Fs)(1 − (1 − x)d·Fs)). -/
theorem average_t_matrix_virtual_crystal (x d Fs tA tB tav : ℝ) (hx : 0 < x) (hd : 0 < d) (hFs : 0 < Fs)
    (hne : 1 - (1 - x) * d * Fs ≠ 0) (hne1 : (1 + x * d * Fs) * (1 - (1 - x) * d * Fs) ≠ 0)
    (etA : tA = (-x) * d / (1 + x * d * Fs))
    (etB : tB = (1 - x) * d / (1 - (1 - x) * d * Fs)) (etav : tav = (1 - x) * tA + x * tB) :
    tav = x * (1 - x) * d ^ 2 * Fs / ((1 + x * d * Fs) * (1 - (1 - x) * d * Fs)) := by
  subst etav etB etA
  field_simp
  ring

/-- With the virtual crystal as reference, the self-energy measured from the average level is x(1 − x)d²·Fs / (1 − (1 − 2x)d·Fs). -/
theorem self_energy_virtual_crystal (x d Fs tA tB tav : ℝ) (hx : 0 < x) (hd : 0 < d) (hFs : 0 < Fs)
    (hne : 1 - (1 - x) * d * Fs ≠ 0) (hne1 : 1 + tav * Fs ≠ 0)
    (hne2 : 1 - (1 - 2 * x) * d * Fs ≠ 0) (etA : tA = (-x) * d / (1 + x * d * Fs))
    (etB : tB = (1 - x) * d / (1 - (1 - x) * d * Fs)) (etav : tav = (1 - x) * tA + x * tB) :
    tav / (1 + tav * Fs) = x * (1 - x) * d ^ 2 * Fs / (1 - (1 - 2 * x) * d * Fs) := by
  subst etav etB etA
  field_simp
  ring

/-- With the pure Cu host as reference, where only Ni scatters, the self-energy measured from the Cu level is x·d / (1 − (1 − x)d·Fs). -/
theorem self_energy_host_reference (x d Fs tho : ℝ) (hx : 0 < x) (hd : 0 < d) (hFs : 0 < Fs) (hne : 1 - d * Fs ≠ 0)
    (hne1 : 1 + x * tho * Fs ≠ 0) (hne2 : 1 - (1 - x) * d * Fs ≠ 0)
    (etho : tho = d / (1 - d * Fs)) :
    x * tho / (1 + x * tho * Fs) = x * d / (1 - (1 - x) * d * Fs) := by
  subst etho
  field_simp
  ring

/-- Doubling the level difference between Ni and Cu at fixed x and w multiplies the scattering width at the virtual-crystal band centre by 4(w² + 4(1 − 2x)²d²) / (w² + 16(1 − 2x)²d²). -/
theorem width_ratio_doubled_level_difference (x d w Gam : ℝ) (hx : 0 < x) (hd : 0 < d) (hw : 0 < w)
    (hne : w ^ 2 + 4 * (1 - 2 * x) ^ 2 * d ^ 2 ≠ 0) (hne1 : Gam ≠ 0)
    (hne2 : w ^ 2 + 4 * (1 - 2 * x) ^ 2 * (2 * d) ^ 2 ≠ 0)
    (hne3 : w ^ 2 + 16 * (1 - 2 * x) ^ 2 * d ^ 2 ≠ 0)
    (eGam : Gam = 2 * x * (1 - x) * d ^ 2 * w / (w ^ 2 + 4 * (1 - 2 * x) ^ 2 * d ^ 2)) :
    2 * x * (1 - x) * (2 * d) ^ 2 * w / (w ^ 2 + 4 * (1 - 2 * x) ^ 2 * (2 * d) ^ 2) / Gam = 4 * (w ^ 2 + 4 * (1 - 2 * x) ^ 2 * d ^ 2) / (w ^ 2 + 16 * (1 - 2 * x) ^ 2 * d ^ 2) := by
  subst eGam
  grind

end AverageTMatrixSelfEnergyOf
